import Mathlib

/-!
# Charge-density wave: derivatives of the lattice and electronic free energies

A charge-density wave displaces the cells of a crystal. kT is the thermal energy.

Lattice: a cell displaced by x has the energy −al·x²/2 + b·x⁴/4, and cells l ≠ m are coupled by −J_lm·x_l·x_m/2, each pair counted twice. The disordered phase is described by a classical Gaussian trial distribution, here with two cells and hence two modes. s1 and s2 are the mean-square amplitudes of the modes, J1 and J2 the Fourier transforms of J_lm at their wave vectors. Free-energy terms without s1 and s2 are omitted.

Electrons: a static wave of displacement u mixes two states of energies e1 and −e1, measured from the chemical potential, with matrix element gg·u. The levels become ±E with E = √(e1² + gg²·u²).
-/

open Real

namespace ChargeDensityWaveDerivativesOfThe

/-- The derivative of the trial free energy per cell with respect to s1 is (3b·σ − al − J1 − kT/s1)/4, where σ = (s1 + s2)/2 is the mean-square displacement of a cell. -/
theorem deriv_two_mode_trial_free_energy_wrt_variance (b kT s1 s2 al J1 J2 : ℝ) (hb : 0 < b) (hkT : 0 < kT) (hs1 : 0 < s1) (hs2 : 0 < s2) :
    deriv (fun s1 ↦ ((-kT) * log s1 / 2 - (al + J1) * s1 / 2 - kT * log s2 / 2 - (al + J2) * s2 / 2) / 2 + 3 * b * ((s1 + s2) / 2) ^ 2 / 4) s1 = ((-kT) / s1 - al - J1 + 3 * b * (s1 + s2) / 2) / 4 := by
  have hder : HasDerivAt (fun s1 ↦ ((-kT) * log s1 / 2 - (al + J1) * s1 / 2 - kT * log s2 / 2 - (al + J2) * s2 / 2) / 2 + 3 * b * ((s1 + s2) / 2) ^ 2 / 4) _ s1 :=
    ((((((((hasDerivAt_id' _).log (by positivity)).const_mul (-kT)).div_const 2).fun_sub (((hasDerivAt_id' _).const_mul (al + J1)).div_const 2)).sub_const (kT * log s2 / 2)).sub_const ((al + J2) * s2 / 2)).div_const 2).fun_add ((((((hasDerivAt_id' _).add_const s2).div_const 2).fun_pow 2).const_mul (3 * b)).div_const 4)
  rw [hder.deriv]
  ring

/-- The negative free energy of one pair of electron levels ±E, 2kT·ln(2 cosh(E/2kT)), has the derivative gg²·u·tanh(E/2kT)/E with respect to the displacement u. -/
theorem deriv_neg_electron_pair_free_energy_wrt_displacement (u kT e1 gg : ℝ) (hkT : 0 < kT) (he1 : 0 < e1) (hgg : 0 < gg)
    (hne : √(e1 ^ 2 + gg ^ 2 * u ^ 2) ≠ 0) :
    deriv (fun u ↦ 2 * kT * log (2 * cosh (√(e1 ^ 2 + gg ^ 2 * u ^ 2) / (2 * kT)))) u = gg ^ 2 * u * tanh (√(e1 ^ 2 + gg ^ 2 * u ^ 2) / (2 * kT)) / √(e1 ^ 2 + gg ^ 2 * u ^ 2) := by
  have hder : HasDerivAt (fun u ↦ 2 * kT * log (2 * cosh (√(e1 ^ 2 + gg ^ 2 * u ^ 2) / (2 * kT)))) _ u :=
    ((((((((hasDerivAt_id' _).fun_pow 2).const_mul (gg ^ 2)).const_add (e1 ^ 2)).sqrt (by positivity)).div_const (2 * kT)).cosh.const_mul 2).log (by positivity)).const_mul (2 * kT)
  rw [hder.deriv]
  simp only [Real.sinh_eq, Real.cosh_eq, Real.tanh_eq_sinh_div_cosh]
  field_simp
  ring

end ChargeDensityWaveDerivativesOfThe
